import Mathlib

/-!
# Oxygen share of a Czochralski silicon crystal with gas-side resistance to SiO evaporation

A silicon crystal grows from a well-mixed melt that receives oxygen from its silica crucible. At steady state, this oxygen either enters the crystal or leaves the free melt surface as SiO. Dissolved oxygen reaches the surface through a melt-side layer with transfer coefficient kₛ. The SiO formed there diffuses through an argon film whose outer edge is free of SiO. At the surface, the SiO concentration in the gas is H times the oxygen concentration in the melt.

r = k₀vAₓ/(kₛAₛ), with segregation coefficient k₀, growth rate v, crystal cross-section Aₓ and free melt surface area Aₛ. B = kₛδ/(HD) is the ratio of gas-side to melt-side resistance, with film thickness δ and diffusion coefficient D of SiO in the gas. The crystal's share of the oxygen is r/(r + 1/(1 + B)), and y0 = r/(1 + r) is its value without gas-side resistance.
-/

open Real

namespace OxygenShareOfACzochralskiSilicon

/-- The derivative of the crystal's oxygen share with respect to the resistance ratio B, taken at B = 0, is y0(1 − y0). -/
theorem deriv_crystal_share_at_zero_gas_resistance (r y0 : ℝ) (hr : 0 < r) (hne : r + 1 / (1 + 0) ≠ 0) (ey0 : y0 = r / (1 + r)) :
    deriv (fun B ↦ r / (r + 1 / (1 + B))) 0 = y0 * (1 - y0) := by
  subst ey0
  have hder : HasDerivAt (fun B ↦ r / (r + 1 / (1 + B))) _ 0 :=
    (hasDerivAt_const _ r).fun_div (((hasDerivAt_const _ 1).fun_div ((hasDerivAt_id' _).const_add 1) (by positivity)).const_add r) (by positivity)
  rw [hder.deriv]
  field_simp
  ring

/-- For a positive resistance ratio B, the crystal's oxygen share differs from its value y0 without gas-side resistance by the fraction B(1 − y0)/(1 + B·y0) of y0. -/
theorem relative_increase_of_crystal_share (r B y0 : ℝ) (hr : 0 < r) (hB : 0 < B) (ey0 : y0 = r / (1 + r)) :
    r / (r + 1 / (1 + B)) / y0 - 1 = B * (1 - y0) / (1 + B * y0) := by
  subst ey0
  field_simp
  ring

end OxygenShareOfACzochralskiSilicon
